import Mathlib

/-!
# Pairwise adsorption on a row of sites: the independent-site estimate and the initial value of the empty-run probability

An inhibitor molecule binds irreversibly to two neighbouring sites of an infinite, initially empty row of Al sites on Al₂O₃. Every empty pair is filled at the same constant rate k. The variable tau is the dimensionless exposure τ = kt, where t is time.

Treating neighbouring sites as independent gives the approximate rate equation dP₁/dτ = −2P₁² for the fraction P₁ of empty sites.

Keeping the correlations, let Pₙ be the probability that n given consecutive sites are empty. It obeys dPₙ/dτ = −(n − 1)Pₙ − 2Pₙ₊₁ with Pₙ(0) = 1. The solution, taken as given here, is Pₙ = exp[−(n − 1)τ]·exp[−2(1 − exp(−τ))]. The variable n, the number of consecutive sites, is treated as a positive real number.
-/

open Real

namespace PairwiseAdsorptionOnARowOf

/-- For τ > 0, the independent-site estimate P₁ = 1/(1 + 2τ) of the empty fraction satisfies dP₁/dτ = −2P₁². -/
theorem independent_site_estimate_satisfies_rate_equation (tau : ℝ) (htau : 0 < tau) :
    deriv (fun tau ↦ 1 / (1 + 2 * tau)) tau = (-2) * (1 / (1 + 2 * tau)) ^ 2 := by
  have hder : HasDerivAt (fun tau ↦ 1 / (1 + 2 * tau)) _ tau :=
    (hasDerivAt_const _ 1).fun_div (((hasDerivAt_id' _).const_mul 2).const_add 1) (by positivity)
  rw [hder.deriv]
  field_simp
  ring

/-- For n > 0, the expression Pₙ = exp[−(n − 1)τ]·exp[−2(1 − exp(−τ))] equals 1 at τ = 0, the initial condition of an empty row. -/
theorem empty_run_probability_is_one_at_zero_exposure (n : ℝ) (hn : 0 < n) :
    exp ((-(n - 1)) * 0) * exp ((-2) * (1 - exp (-0))) = 1 := by
  norm_num

end PairwiseAdsorptionOnARowOf
